import Mathlib

/-!
# Hydrogen reduction of a metal bis-amidinate: balances with the correct and a wrong amidine pressure

A metal bis-amidinate reacts by ML₂(g) + H₂(g) ⇌ M(s) + 2 HL(g) in a closed vessel at fixed volume and temperature, initially without amidine HL or solid metal. The gases are ideal, the solid has activity 1 and negligible volume, and no other process occurs. Amounts are counted in pressure units.

Pa0 and Ph are the initial partial pressures of ML₂ and H₂, and rs = Ph/Pa0. The yield u is the fraction of metal deposited. Ks is the equilibrium constant, the equilibrium value of the reaction quotient p(HL)²/[p(ML₂)·p(H₂)].

Stoichiometry gives p(ML₂) = (1 − u)·Pa0, p(H₂) = Ph − u·Pa0 and p(HL) = 2·u·Pa0. The excess-hydrogen approximation sets p(H₂) = Ph in the quotient. A wrong attempt takes p(HL) = u·Pa0, one amidine per reacted precursor, and obtains the equilibrium condition u²/(1 − u) = Ks·Ph/Pa0.
-/

open Real

namespace HydrogenReductionOfAMetalBis

/-- For a positive yield u ≠ 1, the derivative of u²/(1 − u) with respect to u is u(2 − u)/(1 − u)². -/
theorem deriv_of_yield_sq_div_unreacted_fraction (u : ℝ) (hu : 0 < u) (hne : 1 - u ≠ 0) (hne1 : (1 - u) ^ 2 ≠ 0) :
    deriv (fun u ↦ u ^ 2 / (1 - u)) u = u * (2 - u) / (1 - u) ^ 2 := by
  have hder : HasDerivAt (fun u ↦ u ^ 2 / (1 - u)) _ u :=
    ((hasDerivAt_id' _).fun_pow 2).fun_div ((hasDerivAt_id' _).const_sub 1) hne
  rw [hder.deriv]
  ring

/-- With the wrong amidine pressure u·Pa0, the ligand count 2·p(ML₂) + p(HL) is (2 − u)·Pa0 instead of the initial 2·Pa0. -/
theorem wrong_amidine_pressure_loses_ligands (Pa0 u : ℝ) (hPa0 : 0 < Pa0) (hu : 0 < u) :
    2 * (1 - u) * Pa0 + u * Pa0 = (2 - u) * Pa0 := by
  ring

/-- With the wrong amidine pressure u·Pa0 and the consumed hydrogen subtracted, the three partial pressures add up to the initial total Pa0 + Ph minus u·Pa0. -/
theorem wrong_amidine_pressure_lowers_total_pressure (Pa0 Ph u : ℝ) (hPa0 : 0 < Pa0) (hPh : 0 < Ph) (hu : 0 < u) :
    (1 - u) * Pa0 + (Ph - u * Pa0) + u * Pa0 = Pa0 + Ph - u * Pa0 := by
  ring

/-- With the correct amidine pressure 2·u·Pa0 and the hydrogen pressure set to Ph, the reaction quotient multiplied by Ph/Pa0 equals 4u²/(1 − u). -/
theorem scaled_reaction_quotient_in_excess_hydrogen (Pa0 Ph u : ℝ) (hPa0 : 0 < Pa0) (hPh : 0 < Ph) (hu : 0 < u)
    (hne : (1 - u) * Pa0 * Ph ≠ 0) (hne1 : 1 - u ≠ 0) :
    (2 * u * Pa0) ^ 2 / ((1 - u) * Pa0 * Ph) * Ph / Pa0 = 4 * u ^ 2 / (1 - u) := by
  field_simp
  ring

/-- With the correct amidine pressure 2·u·Pa0, the ligand count 2·p(ML₂) + p(HL) equals its initial value 2·Pa0. -/
theorem correct_amidine_pressure_conserves_ligands (Pa0 u : ℝ) (hPa0 : 0 < Pa0) (hu : 0 < u) :
    2 * (1 - u) * Pa0 + 2 * u * Pa0 = 2 * Pa0 := by
  ring

/-- With the correct amidine pressure 2·u·Pa0 and the consumed hydrogen subtracted, the three partial pressures add up to the initial total Pa0 + Ph. -/
theorem correct_amidine_pressure_conserves_total_pressure (Pa0 Ph u : ℝ) (hPa0 : 0 < Pa0) (hPh : 0 < Ph) (hu : 0 < u) :
    (1 - u) * Pa0 + (Ph - u * Pa0) + 2 * u * Pa0 = Pa0 + Ph := by
  ring

/-- The difference of the two sides of 4u² = Ks(1 − u)(rs − u), the equilibrium condition with hydrogen consumption included, expands to (4 − Ks)·u² + Ks·(1 + rs)·u − Ks·rs. -/
theorem equilibrium_polynomial_with_hydrogen_consumption (Ks u rs : ℝ) (hKs : 0 < Ks) (hu : 0 < u) (hrs : 0 < rs) :
    4 * u ^ 2 - Ks * (1 - u) * (rs - u) = (4 - Ks) * u ^ 2 + Ks * (1 + rs) * u - Ks * rs := by
  ring

end HydrogenReductionOfAMetalBis
